import Mathlib

/-!
# Unstable barrier mode of a Josephson junction with a resistive and inductive shunt

A current-biased Josephson junction with a classical phase and capacitance Cr is shunted by a resistance Rr in series with an inductance Lr. The shunt is represented by harmonic oscillators in mass-weighted coordinates; one of them has angular frequency w and coupling cc to the phase coordinate. The friction kernel's Laplace transform g(s), with Laplace variable s, is the sum over oscillators of (cc²/w²)·s/(s² + w²). In the continuum limit it is the shunt admittance divided by Cr: g(s) = 1/(Cr·(Rr + s·Lr)) = G/(1 + s·T), where G = 1/(Rr·Cr) and T = Lr/Rr.

At the barrier top one normal mode is unstable. It is taken as given that the phase coordinate has weight 1/(1 + ε) in this mode, where ε = [g(s)/s + g′(s)]/2 with s equal to the mode's growth rate. The prime and deriv denote differentiation with respect to s. All variables are positive.
-/

open Real

namespace UnstableBarrierModeOfAJosephson

/-- One oscillator's contribution cc²/w² to the force constant of the phase coordinate, minus its response term cc²/(w² + s²) in a mode growing at rate s, equals s times that oscillator's term in g(s). -/
theorem oscillator_term_in_growth_rate_equation (w s cc : ℝ) (hw : 0 < w) (hs : 0 < s) (hcc : 0 < cc) :
    cc ^ 2 / w ^ 2 - cc ^ 2 / (w ^ 2 + s ^ 2) = s * (cc ^ 2 / w ^ 2) * s / (s ^ 2 + w ^ 2) := by
  field_simp
  ring

/-- For the friction g(s) = G/(1 + s·T), the expression [g(s)/s + g′(s)]/2 for ε equals G/(2s·(1 + s·T)²). -/
theorem epsilon_in_terms_of_damping_rate_and_time_constant (s G T : ℝ) (hs : 0 < s) (hG : 0 < G) (hT : 0 < T) :
    (G / (s * (1 + s * T)) + deriv (fun s ↦ G / (1 + s * T)) s) / 2 = G / (2 * s * (1 + s * T) ^ 2) := by
  have hder : HasDerivAt (fun s ↦ G / (1 + s * T)) _ s :=
    (hasDerivAt_const _ G).fun_div (((hasDerivAt_id' _).mul_const T).const_add 1) (by positivity)
  rw [hder.deriv]
  field_simp
  ring

/-- For the series shunt with g(s) = 1/(Cr·(Rr + s·Lr)), the expression [g(s)/s + g′(s)]/2 for ε equals Rr/(2s·Cr·(Rr + s·Lr)²). -/
theorem epsilon_in_terms_of_circuit_elements (s Rr Lr Cr : ℝ) (hs : 0 < s) (hRr : 0 < Rr) (hLr : 0 < Lr) (hCr : 0 < Cr) :
    (1 / (s * Cr * (Rr + s * Lr)) + deriv (fun s ↦ 1 / (Cr * (Rr + s * Lr))) s) / 2 = Rr / (2 * s * Cr * (Rr + s * Lr) ^ 2) := by
  have hder : HasDerivAt (fun s ↦ 1 / (Cr * (Rr + s * Lr))) _ s :=
    (hasDerivAt_const _ 1).fun_div ((((hasDerivAt_id' _).mul_const Lr).const_add Rr).const_mul Cr) (by positivity)
  rw [hder.deriv]
  field_simp
  ring

/-- The difference between 1/(8s²·Lr·Cr) and the series shunt's ε = Rr/(2s·Cr·(Rr + s·Lr)²) equals the square (Rr − s·Lr)² divided by 8s²·Lr·Cr·(Rr + s·Lr)². -/
theorem gap_between_inductive_bound_and_epsilon (s Rr Lr Cr : ℝ) (hs : 0 < s) (hRr : 0 < Rr) (hLr : 0 < Lr) (hCr : 0 < Cr) :
    1 / (8 * s ^ 2 * Lr * Cr) - Rr / (2 * s * Cr * (Rr + s * Lr) ^ 2) = (Rr - s * Lr) ^ 2 / (8 * s ^ 2 * Lr * Cr * (Rr + s * Lr) ^ 2) := by
  field_simp
  ring

end UnstableBarrierModeOfAJosephson
